import Mathlib

/-!
# Response of the crystal cross-section in pedestal growth

A pedestal of cross-section Aps is fed at mean speed vps into a molten zone, from which a crystal of cross-section Acs is pulled at constant speed vcs. Both fronts are flat, at rest and a height hh apart. Pedestal, melt and crystal have constant densities rhop, rhom and rhoc. With melt volume V(Acs) and constant feed, mass balance reads rhom·V′·dAcs/dt = rhop·Aps·vps − rhoc·vcs·Acs, where V′ = dV/dAcs. The steady cross-section is A₀ = rhop·Aps·vps/(rhoc·vcs).

For equal densities and a cylindrical melt, V = hh·Acs, a sinusoidal pedestal position error of amplitude b and angular frequency ω gives the relative area amplitude (Aps·b/(A₀·hh))·x/√(1 + x²), where x = ω·hh/vcs is the dimensionless frequency.

For a melt shaped as a truncated cone joining the rims of pedestal and crystal, V′ = (hh/3)·(1 + √(Aps/Acs)/2).
-/

open Real

namespace ResponseOfTheCrystalCrossSection

/-- For x > 0, the frequency factor x/√(1 + x²) of the area ripple caused by a pedestal position error has the derivative 1/(√(1 + x²))³ with respect to x. -/
theorem deriv_position_error_frequency_factor (x : ℝ) (hx : 0 < x) :
    deriv (fun x ↦ x / √(1 + x ^ 2)) x = 1 / (√(1 + x ^ 2)) ^ 3 := by
  have hder : HasDerivAt (fun x ↦ x / √(1 + x ^ 2)) _ x :=
    (hasDerivAt_id' _).fun_div ((((hasDerivAt_id' _).fun_pow 2).const_add 1).sqrt (by positivity)) (by positivity)
  rw [hder.deriv]
  field_simp
  rw [Real.sq_sqrt (by positivity)]
  ring

/-- For a truncated-cone melt at constant feed, the derivative of the rate dAcs/dt with respect to Acs, taken at the steady cross-section A₀, equals −rhoc·vcs/(rhom·(hh/3)·(1 + √(rhoc·vcs/(rhop·vps))/2)), all parameters being positive. -/
theorem deriv_cone_melt_area_rate_at_steady_state (hh Aps vps vcs rhop rhom rhoc : ℝ) (hhh : 0 < hh) (hAps : 0 < Aps) (hvps : 0 < vps)
    (hvcs : 0 < vcs) (hrhop : 0 < rhop) (hrhom : 0 < rhom) (hrhoc : 0 < rhoc) :
    deriv (fun Acs ↦ (rhop * Aps * vps - rhoc * vcs * Acs) / (rhom * hh / 3 * (1 + √(Aps / Acs) / 2))) (rhop * Aps * vps / (rhoc * vcs)) = (-rhoc) * vcs / (rhom * hh / 3 * (1 + √(rhoc * vcs / (rhop * vps)) / 2)) := by
  have hder : HasDerivAt (fun Acs ↦ (rhop * Aps * vps - rhoc * vcs * Acs) / (rhom * hh / 3 * (1 + √(Aps / Acs) / 2))) _ (rhop * Aps * vps / (rhoc * vcs)) :=
    (((hasDerivAt_id' _).const_mul (rhoc * vcs)).const_sub (rhop * Aps * vps)).fun_div ((((((hasDerivAt_const _ Aps).fun_div (hasDerivAt_id' _) (by positivity)).sqrt (by positivity)).div_const 2).const_add 1).const_mul (rhom * hh / 3)) (by positivity)
  rw [hder.deriv]
  field_simp
  ring

end ResponseOfTheCrystalCrossSection
